import Mathlib

/-!
# Removal of dislocation pairs by annealing a lamellar block copolymer film

Dislocation pairs in a lamellar film annihilate independently, each crossing the same free-energy barrier. At constant temperature, a pair's lifetime taus is the attempt time multiplied by exp(barrier/thermal energy). The mean number of pairs per area starts at nis; ts is the elapsed time. New pairs either do not form or appear at a constant rate gs per area.

At the reference absolute temperature Ts, the barrier is Fs and the attempt time is t0s; ks is Boltzmann's constant. With a constant activation entropy Ss and a constant activation energy Es for the attempts, the barrier at absolute temperature Tp is Fs − Ss·(Tp − Ts), and the attempt time is t0s·exp[(Es/ks)(1/Tp − 1/Ts)]. All these symbols are taken to be positive.
-/

open Real

namespace RemovalOfDislocationPairsByAnnealing

/-- The pair density n = nis·exp(−ts/taus) satisfies the first-order rate law dn/dts = −n/taus. -/
theorem exponential_decay_solves_first_order_rate_law (ts taus nis : ℝ) (hts : 0 < ts) (htaus : 0 < taus) (hnis : 0 < nis) :
    deriv (fun ts ↦ nis * exp ((-ts) / taus)) ts = (-nis) * exp ((-ts) / taus) / taus := by
  have hder : HasDerivAt (fun ts ↦ nis * exp ((-ts) / taus)) _ ts :=
    ((hasDerivAt_id' _).fun_neg.div_const taus).exp.const_mul nis
  rw [hder.deriv]
  ring

/-- The barrier at temperature Tp, divided by the thermal energy ks·Tp, equals (Fs + Ts·Ss)/(ks·Tp) minus the temperature-independent term Ss/ks. -/
theorem reduced_barrier_splits_into_enthalpy_and_entropy_terms (Fs Ss ks Ts Tp : ℝ) (hFs : 0 < Fs) (hSs : 0 < Ss) (hks : 0 < ks) (hTs : 0 < Ts)
    (hTp : 0 < Tp) :
    (Fs - Ss * (Tp - Ts)) / (ks * Tp) = (Fs + Ts * Ss) / (ks * Tp) - Ss / ks := by
  field_simp
  ring

/-- When both the attempt time and the barrier depend on temperature, the derivative of the logarithm of the pair lifetime with respect to Tp is −(Fs + Ts·Ss + Es)/(ks·Tp²). -/
theorem temperature_derivative_of_log_pair_lifetime (Fs Ss Es ks Ts Tp t0s : ℝ) (hFs : 0 < Fs) (hSs : 0 < Ss) (hEs : 0 < Es) (hks : 0 < ks)
    (hTs : 0 < Ts) (hTp : 0 < Tp) (ht0s : 0 < t0s) :
    deriv (fun Tp ↦ log (t0s * exp (Es / ks * (1 / Tp - 1 / Ts)) * exp ((Fs - Ss * (Tp - Ts)) / (ks * Tp)))) Tp = (-(Fs + Ts * Ss + Es)) / (ks * Tp ^ 2) := by
  have hder : HasDerivAt (fun Tp ↦ log (t0s * exp (Es / ks * (1 / Tp - 1 / Ts)) * exp ((Fs - Ss * (Tp - Ts)) / (ks * Tp)))) _ Tp :=
    ((((((hasDerivAt_const _ 1).fun_div (hasDerivAt_id' _) (by positivity)).sub_const (1 / Ts)).const_mul (Es / ks)).exp.const_mul t0s).fun_mul (((((hasDerivAt_id' _).sub_const Ts).const_mul Ss).const_sub Fs).fun_div ((hasDerivAt_id' _).const_mul ks) (by positivity)).exp).log (by positivity)
  rw [hder.deriv]
  field_simp
  ring

/-- The pair density n = gs·taus + (nis − gs·taus)·exp(−ts/taus) satisfies the rate law with constant pair creation, dn/dts = gs − n/taus. -/
theorem shifted_exponential_solves_rate_law_with_pair_creation (ts taus nis gs : ℝ) (hts : 0 < ts) (htaus : 0 < taus) (hnis : 0 < nis) (hgs : 0 < gs) :
    deriv (fun ts ↦ gs * taus + (nis - gs * taus) * exp ((-ts) / taus)) ts = gs - (gs * taus + (nis - gs * taus) * exp ((-ts) / taus)) / taus := by
  have hder : HasDerivAt (fun ts ↦ gs * taus + (nis - gs * taus) * exp ((-ts) / taus)) _ ts :=
    (((hasDerivAt_id' _).fun_neg.div_const taus).exp.const_mul (nis - gs * taus)).const_add (gs * taus)
  rw [hder.deriv]
  field_simp
  ring

end RemovalOfDislocationPairsByAnnealing
